import Mathlib

/-!
# Momentum change and spin rotation during a kick in a spin–lattice dimer

A classical bond has stretch q, momentum p, reduced mass mm and angular frequency omg. It couples two unit spins s₁, s₂, each of angular momentum sig, through the exchange J0 + J1·q. With cs = s₁·s₂, the energy is p²/(2·mm) + V, where

V = mm·omg²·q²/2 − (J0 + J1·q)·cs.

In a splitting integrator, a kick is the motion generated by V alone for a duration tau, during which q, cs and Lm = |s₁ + s₂| stay constant. It changes the momentum by dp = −(∂V/∂q)·tau and turns both spins about s₁ + s₂ by the angle −(J0 + J1·q)·Lm·tau/sig. These two expressions are taken as premises. The equilibrium stretch is q0 = J1·cs/(mm·omg²). The quantities tau, sig, J0, J1, mm, omg and Lm are assumed positive.
-/

open Real

namespace MomentumChangeAndSpinRotationDuring

/-- The momentum change in a kick is dp = −mm·omg²·(q − q0)·tau, the impulse of a harmonic restoring force about the equilibrium stretch q0. -/
theorem kick_momentum_change_is_harmonic_about_equilibrium (tau J0 J1 mm omg q cs dp q0 : ℝ) (htau : 0 < tau) (hJ0 : 0 < J0) (hJ1 : 0 < J1)
    (hmm : 0 < mm) (homg : 0 < omg)
    (edp : dp = (-deriv (fun q ↦ mm * omg ^ 2 * q ^ 2 / 2 - (J0 + J1 * q) * cs) q) * tau)
    (eq0 : q0 = J1 * cs / (mm * omg ^ 2)) :
    dp = (-mm) * omg ^ 2 * (q - q0) * tau := by
  subst eq0 edp
  have hder : HasDerivAt (fun q ↦ mm * omg ^ 2 * q ^ 2 / 2 - (J0 + J1 * q) * cs) _ q :=
    ((((hasDerivAt_id' _).fun_pow 2).const_mul (mm * omg ^ 2)).div_const 2).fun_sub ((((hasDerivAt_id' _).const_mul J1).const_add J0).mul_const cs)
  rw [hder.deriv]
  field_simp
  ring

/-- The spin rotation angle in a kick at stretch q equals the angle for a kick of the same duration at the equilibrium stretch q0, plus J1·Lm/(sig·mm·omg²) times the momentum change dp. -/
theorem kick_spin_angle_eq_equilibrium_angle_add_momentum_term (tau sig J0 J1 mm omg Lm q cs dp q0 : ℝ) (htau : 0 < tau) (hsig : 0 < sig) (hJ0 : 0 < J0)
    (hJ1 : 0 < J1) (hmm : 0 < mm) (homg : 0 < omg) (hLm : 0 < Lm)
    (edp : dp = (-deriv (fun q ↦ mm * omg ^ 2 * q ^ 2 / 2 - (J0 + J1 * q) * cs) q) * tau)
    (eq0 : q0 = J1 * cs / (mm * omg ^ 2)) :
    (-(J0 + J1 * q)) * Lm * tau / sig = (-(J0 + J1 * q0)) * Lm * tau / sig + J1 * Lm / (sig * mm * omg ^ 2) * dp := by
  subst eq0 edp
  have hder : HasDerivAt (fun q ↦ mm * omg ^ 2 * q ^ 2 / 2 - (J0 + J1 * q) * cs) _ q :=
    ((((hasDerivAt_id' _).fun_pow 2).const_mul (mm * omg ^ 2)).div_const 2).fun_sub ((((hasDerivAt_id' _).const_mul J1).const_add J0).mul_const cs)
  rw [hder.deriv]
  field_simp
  ring

end MomentumChangeAndSpinRotationDuring
